import Mathlib

/-!
# A cubic for the stationary p-polarised reflectance of an absorbing medium

p-polarised light falls from vacuum, at angle θ from the normal, on a smooth, isotropic, nonmagnetic half-space with complex refractive index n + ik, where n, k > 0. The symbols are p = n² + k², q = n² − k², t = tan θ and ut = sin²θ = t²/(1 + t²). If the reflectance is stationary in θ at an angle between 0° and 90°, then the cubic 2(p² + q)ut³ + p²(p² − 3)ut² − 2p⁴ut + p⁴ is zero there. Divided by p²ut², this condition reads p²/t⁴ = 1 + 2/(1 + t²) − 2·ut·q/p².
-/

open Real

namespace ACubicForTheStationaryP

/-- The cubic in ut = sin²θ, divided by p²ut², equals p²/t⁴ − 1 − 2/(1 + t²) + 2·ut·q/p², where t = tan θ. -/
theorem reflectance_cubic_div_eq_tan_form (p t q ut : ℝ) (hp : 0 < p) (ht : 0 < t) (eut : ut = t ^ 2 / (1 + t ^ 2)) :
    (2 * (p ^ 2 + q) * ut ^ 3 + p ^ 2 * (p ^ 2 - 3) * ut ^ 2 - 2 * p ^ 4 * ut + p ^ 4) / (p ^ 2 * ut ^ 2) = p ^ 2 / t ^ 4 - 1 - 2 / (1 + t ^ 2) + 2 * ut * q / p ^ 2 := by
  subst eut
  field_simp
  ring

/-- For p = q = t², the values in the limit k → 0 with n = tan θ, the expression 1 + 2/(1 + t²) − 2·ut·q/p² equals 1. -/
theorem tan_form_rhs_eq_one_of_p_eq_q_eq_tan_sq (t ut : ℝ) (ht : 0 < t) (eut : ut = t ^ 2 / (1 + t ^ 2)) :
    1 + 2 / (1 + t ^ 2) - 2 * ut * t ^ 2 / t ^ 4 = 1 := by
  subst eut
  field_simp
  ring

end ACubicForTheStationaryP
